import Mathlib

/-!
# Near-equidiffusional premixed flames: sheet conditions for flat, wrinkled and curved fronts

A constant-density premixed flame is treated as a reaction sheet, in units of flat-flame thickness and speed. θ is scaled temperature, H excess enthalpy, and ll = Ze(Le−1), with Zeldovich number Ze and the deficient reactant's Lewis number Le. At the sheet θ = 1 and H is continuous, its slope jumping by ll times θ's fresh-side slope. The normal coordinate x increases toward the burnt gas.

A wrinkle has local displacement ep, wavenumber q and growth rate sG, with G = √(1+4(sG+q²)). pp is the perturbation's fresh-side spatial exponent, and gg its burnt-side enthalpy amplitude per unit displacement. The dispersion relation (G−1)(2G²+ll) = 2·ll·sG is taken as given; Qpar and Spar express q² and sG through G.

A gently curved, quasi-steady front has curvature kap, positive when bulging into fresh gas; U is its normal speed plus kap.
-/

open Real

namespace NearEquidiffusionalPremixedFlamesSheetConditions

/-- For the fresh-side profiles of the flat flame, θ = exp(x) and H = −ll·x·exp(x), minus the slope of H at x = 0 equals ll times the slope of θ. This is the jump condition with H constant in the burnt gas. -/
theorem flat_flame_enthalpy_slope_jump (ll : ℝ) :
    -deriv (fun x ↦ (-ll) * x * exp x) 0 = ll * deriv (fun x ↦ exp x) 0 := by
  have hder1 : HasDerivAt (fun x ↦ (-ll) * x * exp x) _ 0 :=
    ((hasDerivAt_id' _).const_mul (-ll)).fun_mul (hasDerivAt_id' _).exp
  have hder2 : HasDerivAt (fun x ↦ exp x) _ 0 :=
    (hasDerivAt_id' _).exp
  rw [hder1.deriv, hder2.deriv]
  ring

/-- With pp = (1 + G)/2 and sG = (G² − 1)/4 − q², the fresh-side exponent satisfies pp² − q² = pp + sG. -/
theorem fresh_exponent_sq_sub_wavenumber_sq (G q pp sG : ℝ) (hG : 0 < G) (hq : 0 < q) (epp : pp = (1 + G) / 2)
    (esG : sG = (G ^ 2 - 1) / 4 - q ^ 2) :
    pp ^ 2 - q ^ 2 = pp + sG := by
  subst esG epp
  ring

/-- The perturbed fresh-side temperature exp(x) − ep·exp((1 + G)x/2), evaluated at the displaced sheet x = ep, has zero derivative with respect to ep at ep = 0. -/
theorem displaced_sheet_temperature_unchanged_to_first_order (G : ℝ) (hG : 0 < G) :
    1 + deriv (fun ep ↦ exp ep + ep * (-exp ((1 + G) / 2 * ep))) 0 = 1 := by
  have hder : HasDerivAt (fun ep ↦ exp ep + ep * (-exp ((1 + G) / 2 * ep))) _ 0 :=
    (hasDerivAt_id' _).exp.fun_add ((hasDerivAt_id' _).fun_mul ((hasDerivAt_id' _).const_mul ((1 + G) / 2)).exp.fun_neg)
  rw [hder.deriv]
  ring

/-- Take the perturbed fresh-side enthalpy −ll·x·exp(x) + ep·(b + cx)·exp(px), with p = (1 + G)/2, b = 1 − G + ll and c = ll·(p + (G² − 1)/4 − q²)/G. Evaluated at the displaced sheet x = ep, its derivative with respect to ep at ep = 0 is gg = 1 − G. -/
theorem displaced_sheet_enthalpy_first_order_change (ll G q gg : ℝ) (hG : 0 < G) (hq : 0 < q) (egg : gg = 1 - G) :
    deriv (fun ep ↦ (-ll) * ep * exp ep + ep * ((1 - G + ll + ll * ((1 + G) / 2 + ((G ^ 2 - 1) / 4 - q ^ 2)) / G * ep) * exp ((1 + G) / 2 * ep))) 0 = gg := by
  subst egg
  have hder : HasDerivAt (fun ep ↦ (-ll) * ep * exp ep + ep * ((1 - G + ll + ll * ((1 + G) / 2 + ((G ^ 2 - 1) / 4 - q ^ 2)) / G * ep) * exp ((1 + G) / 2 * ep))) _ 0 :=
    (((hasDerivAt_id' _).const_mul (-ll)).fun_mul (hasDerivAt_id' _).exp).fun_add ((hasDerivAt_id' _).fun_mul ((((hasDerivAt_id' _).const_mul (ll * ((1 + G) / 2 + ((G ^ 2 - 1) / 4 - q ^ 2)) / G)).const_add (1 - G + ll)).fun_mul ((hasDerivAt_id' _).const_mul ((1 + G) / 2)).exp))
  rw [hder.deriv]
  norm_num

/-- Where the growth rate plus q² is zero, so that G = 1, the left side of the dispersion relation minus its right side equals 2·ll·q². -/
theorem dispersion_residual_at_zero_shifted_growth_rate (ll q : ℝ) (hq : 0 < q) :
    (√(1 + 4 * 0) - 1) * (2 * (1 + 4 * 0) + ll) - 2 * ll * (0 - q ^ 2) = 2 * ll * q ^ 2 := by
  ring

/-- For ll ≠ 0, the parametric growth rate Spar = (G − 1)(2G² + ll)/(2·ll) and squared wavenumber Qpar = (G − 1)²/4 − G²(G − 1)/ll satisfy 1 + 4(Spar + Qpar) = G². -/
theorem parametric_branch_consistent_with_gamma (ll G Qpar Spar : ℝ) (hG : 0 < G) (hne : ll ≠ 0) (hne1 : 2 * ll ≠ 0)
    (eQpar : Qpar = (G - 1) ^ 2 / 4 - G ^ 2 * (G - 1) / ll)
    (eSpar : Spar = (G - 1) * (2 * G ^ 2 + ll) / (2 * ll)) :
    1 + 4 * (Spar + Qpar) = G ^ 2 := by
  subst eSpar eQpar
  field_simp
  ring

/-- For positive U and kap and the fresh-side profiles θ = exp(Ux) and H = (−ll·kap/U − ll·(U − kap)·x)·exp(Ux), minus the slope of H at the sheet x = 0 equals ll times the slope of θ. This is the jump condition with H constant in the burnt gas. -/
theorem curved_front_enthalpy_slope_jump (ll U kap : ℝ) (hU : 0 < U) (hkap : 0 < kap) :
    -deriv (fun x ↦ ((-ll) * kap / U - ll * (U - kap) * x) * exp (U * x)) 0 = ll * deriv (fun x ↦ exp (U * x)) 0 := by
  have hder1 : HasDerivAt (fun x ↦ ((-ll) * kap / U - ll * (U - kap) * x) * exp (U * x)) _ 0 :=
    (((hasDerivAt_id' _).const_mul (ll * (U - kap))).const_sub ((-ll) * kap / U)).fun_mul ((hasDerivAt_id' _).const_mul U).exp
  have hder2 : HasDerivAt (fun x ↦ exp (U * x)) _ 0 :=
    ((hasDerivAt_id' _).const_mul U).exp
  rw [hder1.deriv, hder2.deriv]
  field_simp
  ring

end NearEquidiffusionalPremixedFlamesSheetConditions
